import Mathlib

/-!
# Mass and stiffness exponents of the vibrational energy left by a short-lived resonance

A harmonic adsorbate mode with force constant k and moving mass `mass` starts in its ground state. Electronic excitation suddenly shifts its minimum by a distance d, leaving k and `mass` unchanged. The resonance decays suddenly, after an exponentially distributed dwell time with mean T, at a rate independent of position. The mode is undamped meanwhile. The mean energy gained, counted after the return to the original potential, is taken as E = k²d²T²/(mass + kT²). With the force f = kd, this reads E = f²T²/(mass + kT²). The local exponent of E in a parameter is that parameter times the derivative of ln E with respect to it, with the other quantities in the chosen form of E held fixed. The ratio kT²/mass is the square of the mode's angular frequency times T.
-/

open Real

namespace MassAndStiffnessExponentsOfThe

/-- At fixed force constant, displacement and mean dwell time, the local exponent of the mean energy gain in the mass is −1/(1 + kT²/mass). -/
theorem energy_mass_exponent_at_fixed_displacement (k d T mass : ℝ) (hk : 0 < k) (hd : 0 < d) (hT : 0 < T) (hmass : 0 < mass) :
    mass * deriv (fun mass ↦ log (k ^ 2 * d ^ 2 * T ^ 2 / (mass + k * T ^ 2))) mass = (-1) / (1 + k * T ^ 2 / mass) := by
  have hder : HasDerivAt (fun mass ↦ log (k ^ 2 * d ^ 2 * T ^ 2 / (mass + k * T ^ 2))) _ mass :=
    ((hasDerivAt_const _ (k ^ 2 * d ^ 2 * T ^ 2)).fun_div ((hasDerivAt_id' _).add_const (k * T ^ 2)) (by positivity)).log (by positivity)
  rw [hder.deriv]
  field_simp
  ring

/-- At fixed force, mass and mean dwell time, the local exponent of the mean energy gain in the force constant is −(kT²/mass)/(1 + kT²/mass). -/
theorem energy_force_constant_exponent_at_fixed_force (k T mass f : ℝ) (hk : 0 < k) (hT : 0 < T) (hmass : 0 < mass) (hf : 0 < f) :
    k * deriv (fun k ↦ log (f ^ 2 * T ^ 2 / (mass + k * T ^ 2))) k = (-(k * T ^ 2 / mass)) / (1 + k * T ^ 2 / mass) := by
  have hder : HasDerivAt (fun k ↦ log (f ^ 2 * T ^ 2 / (mass + k * T ^ 2))) _ k :=
    ((hasDerivAt_const _ (f ^ 2 * T ^ 2)).fun_div (((hasDerivAt_id' _).mul_const (T ^ 2)).const_add mass) (by positivity)).log (by positivity)
  rw [hder.deriv]
  field_simp
  ring

end MassAndStiffnessExponentsOfThe
